import Mathlib

/-!
# Hönl's K-shell dispersion formulas and the power-law edge model

Hönl's model gives the K-shell dispersion corrections f′ (f1H) and f″ (f2H, above the edge) to X-ray scattering, for independent nonrelativistic electrons in first-order dipole approximation. w is the wave's angular frequency and wj a transition's; x and u are these divided by the K-edge frequency. Outer-electron repulsion lowers the edge to 1 − d times the hydrogen-like edge frequency. With y = (1 − d)u, the two K electrons' oscillator strength per unit y is approximated by A(4/y³ − 1/y⁴), where A = 2⁸e⁻⁴/9. Per unit u it is GH = B3/u³ − B4/u⁴, with total gK over u > 1. I3 and I4 are the principal values of ∫₁^∞ u²⁻ⁿ du/(x² − u²) for n = 3, 4 and x ≠ 1. f1P is f′ for the power-law density 2gK/u³. The closed forms of the integrals and corrections are taken as given.
-/

open Real

namespace HNlSKShellDispersion

/-- Away from resonance, the factor w²/(w² − wj²) with which one transition enters the scattering factor equals the free-electron value 1 plus the binding term wj²/(w² − wj²). -/
theorem oscillator_response_eq_free_plus_binding_term (w wj : ℝ) (hw : 0 < w) (hwj : 0 < wj) (hne : w ^ 2 - wj ^ 2 ≠ 0) :
    w ^ 2 / (w ^ 2 - wj ^ 2) = 1 + wj ^ 2 / (w ^ 2 - wj ^ 2) := by
  field_simp
  ring

/-- The density A(4/y³ − 1/y⁴), evaluated at y = (1 − d)u and multiplied by 1 − d, equals GH = B3/u³ − B4/u⁴, with B3 = 4A/(1 − d)² and B4 = A/(1 − d)³. -/
theorem oscillator_density_referred_to_true_edge (u d A B3 B4 GH : ℝ) (hu : 0 < u) (hd : 0 < d) (hne : (1 - d) ^ 2 ≠ 0)
    (hne1 : (1 - d) ^ 3 ≠ 0) (hne2 : ((1 - d) * u) ^ 3 ≠ 0) (hne3 : ((1 - d) * u) ^ 4 ≠ 0)
    (eA : A = 2 ^ 8 * exp (-4) / 9) (eB3 : B3 = 4 * A / (1 - d) ^ 2)
    (eB4 : B4 = A / (1 - d) ^ 3) (eGH : GH = B3 / u ^ 3 - B4 / u ^ 4) :
    (1 - d) * (2 ^ 8 * exp (-4) / 9 * (4 / ((1 - d) * u) ^ 3 - 1 / ((1 - d) * u) ^ 4)) = GH := by
  subst eGH eB4 eB3 eA
  field_simp

/-- The coefficients B3 = 4A/(1 − d)² and B4 = A/(1 − d)³ of Hönl's density satisfy B3 = 4(1 − d)B4. -/
theorem density_coefficients_relation (d A B3 B4 : ℝ) (hd : 0 < d) (hne : (1 - d) ^ 2 ≠ 0) (hne1 : (1 - d) ^ 3 ≠ 0)
    (eA : A = 2 ^ 8 * exp (-4) / 9) (eB3 : B3 = 4 * A / (1 - d) ^ 2)
    (eB4 : B4 = A / (1 - d) ^ 3) :
    B3 = 4 * (1 - d) * B4 := by
  subst eB4 eB3 eA
  field_simp

/-- Hönl's expression for the total K-shell oscillator strength, gK = A[2/(1 − d)² − 1/(3(1 − d)³)], equals B3/2 − B4/3. -/
theorem honl_strength_from_density_coefficients (d A B3 B4 gK : ℝ) (hd : 0 < d) (hne : (1 - d) ^ 2 ≠ 0) (hne1 : (1 - d) ^ 3 ≠ 0)
    (hne2 : 3 * (1 - d) ^ 3 ≠ 0) (eA : A = 2 ^ 8 * exp (-4) / 9)
    (eB3 : B3 = 4 * A / (1 - d) ^ 2) (eB4 : B4 = A / (1 - d) ^ 3)
    (egK : gK = 2 ^ 8 * exp (-4) / 9 * (2 / (1 - d) ^ 2 - 1 / (3 * (1 - d) ^ 3))) :
    gK = B3 / 2 - B4 / 3 := by
  subst egK eB4 eB3 eA
  field_simp
  ring

/-- Hönl's expression for f″ above the edge equals (π/2)x times the oscillator density at the photon frequency, 4A/((1 − d)²x³) − A/((1 − d)³x⁴). -/
theorem honl_f_double_prime_from_density (x d f2H : ℝ) (hx : 0 < x) (hd : 0 < d) (hne : x ^ 2 * (1 - d) ^ 2 ≠ 0)
    (hne1 : x ^ 3 * (1 - d) ^ 3 ≠ 0) (hne2 : (1 - d) ^ 2 ≠ 0) (hne3 : (1 - d) ^ 3 ≠ 0)
    (ef2H : f2H = 2 ^ 7 * π * exp (-4) / 9 * (4 / (x ^ 2 * (1 - d) ^ 2) - 1 / (x ^ 3 * (1 - d) ^ 3))) :
    f2H = π / 2 * x * (4 * (2 ^ 8 * exp (-4) / 9) / (1 - d) ^ 2 / x ^ 3 - 2 ^ 8 * exp (-4) / 9 / (1 - d) ^ 3 / x ^ 4) := by
  subst ef2H
  field_simp

/-- Hönl's expression for f′ equals B3·I3 − B4·I4, with the closed forms I3 = ln|x² − 1|/(2x²) and I4 = 1/x² + ln|(x − 1)/(x + 1)|/(2x³). -/
theorem honl_f_prime_from_dispersion_integrals (x d A B3 B4 I3 I4 f1H : ℝ) (hx : 0 < x) (hd : 0 < d) (hne : (1 - d) ^ 2 ≠ 0)
    (hne1 : (1 - d) ^ 3 ≠ 0) (hne2 : x ^ 2 * (1 - d) ^ 2 ≠ 0) (eA : A = 2 ^ 8 * exp (-4) / 9)
    (eB3 : B3 = 4 * A / (1 - d) ^ 2) (eB4 : B4 = A / (1 - d) ^ 3)
    (eI3 : I3 = log (|x ^ 2 - 1|) / (2 * x ^ 2))
    (eI4 : I4 = 1 / x ^ 2 + log (|(x - 1) / (x + 1)|) / (2 * x ^ 3))
    (ef1H : f1H = 2 ^ 7 * exp (-4) / 9 * (4 * log (|x ^ 2 - 1|) / (x ^ 2 * (1 - d) ^ 2) - (2 / x ^ 2 + log (|(x - 1) / (x + 1)|) / x ^ 3) / (1 - d) ^ 3)) :
    f1H = B3 * I3 - B4 * I4 := by
  subst ef1H eI4 eI3 eB4 eB3 eA
  field_simp

/-- When the power-law model is given Hönl's total strength gK, Hönl's f′ minus the power-law value f1P = gK·ln|x² − 1|/x² equals B4(2·I3/3 − I4). -/
theorem honl_minus_power_law_f_prime (x d A B4 I3 I4 f1H gK f1P : ℝ) (hx : 0 < x) (hd : 0 < d) (hne : (1 - d) ^ 3 ≠ 0)
    (hne1 : x ^ 2 * (1 - d) ^ 2 ≠ 0) (hne2 : (1 - d) ^ 2 ≠ 0) (hne3 : 3 * (1 - d) ^ 3 ≠ 0)
    (eA : A = 2 ^ 8 * exp (-4) / 9) (eB4 : B4 = A / (1 - d) ^ 3)
    (eI3 : I3 = log (|x ^ 2 - 1|) / (2 * x ^ 2))
    (eI4 : I4 = 1 / x ^ 2 + log (|(x - 1) / (x + 1)|) / (2 * x ^ 3))
    (ef1H : f1H = 2 ^ 7 * exp (-4) / 9 * (4 * log (|x ^ 2 - 1|) / (x ^ 2 * (1 - d) ^ 2) - (2 / x ^ 2 + log (|(x - 1) / (x + 1)|) / x ^ 3) / (1 - d) ^ 3))
    (egK : gK = 2 ^ 8 * exp (-4) / 9 * (2 / (1 - d) ^ 2 - 1 / (3 * (1 - d) ^ 3)))
    (ef1P : f1P = gK * log (|x ^ 2 - 1|) / x ^ 2) :
    f1H - f1P = B4 * (2 * I3 / 3 - I4) := by
  subst ef1P egK ef1H eI4 eI3 eB4 eA
  field_simp
  ring

end HNlSKShellDispersion
